import Mathlib

/-!
# Clausius–Mossotti relation for a film with two kinds of sites

An insulating film has two kinds of sites, A and B, on the corners and centres of cubic cells. Each site is an isotropic point dipole αᵢF without permanent moment, where αᵢ is its polarisability and F = E + P/(3ε₀) is the field at the site. E is the macroscopic field, P the polarisation and ε₀ the vacuum permittivity.

The symbol u stands for Σ Nᵢαᵢ/(3ε₀), where Nᵢ is the number of sites of kind i per volume; in the film, 0 < u < 1. The relative permittivity is ε = 1 + 3u/(1 − u), so 3u/(1 − u) is ε − 1 and 3u/(1 − u) + 3 is ε + 2. At fixed composition and fixed polarisabilities, u is proportional to the mass density.
-/

open Real

namespace ClausiusMossottiRelationForAFilm

/-- For the relative permittivity ε = 1 + 3u/(1 − u), the ratio (ε − 1)/(ε + 2) equals u. -/
theorem clausius_mossotti_ratio_eq_u (u : ℝ) (hu : 0 < u) (hne : 3 * u / (1 - u) + 3 ≠ 0) (hne1 : 1 - u ≠ 0) :
    3 * u / (1 - u) / (3 * u / (1 - u) + 3) = u := by
  field_simp
  ring

/-- The derivative of the relative permittivity ε = 1 + 3u/(1 − u) with respect to u, multiplied by u, equals (ε − 1)(ε + 2)/3. -/
theorem u_mul_deriv_permittivity (u : ℝ) (hu : 0 < u) (hne : 1 - u ≠ 0) :
    u * deriv (fun u ↦ 1 + 3 * u / (1 - u)) u = 3 * u / (1 - u) * (3 * u / (1 - u) + 3) / 3 := by
  have hder : HasDerivAt (fun u ↦ 1 + 3 * u / (1 - u)) _ u :=
    (((hasDerivAt_id' _).const_mul 3).fun_div ((hasDerivAt_id' _).const_sub 1) hne).const_add 1
  rw [hder.deriv]
  field_simp
  ring

end ClausiusMossottiRelationForAFilm
